import Mathlib

/-!
# Born suppression of bifluoride in alcohol films

Water and alcohol films absorb HF at equal temperature T and HF pressure p: 2 HF ⇌ H⁺ + HF₂⁻, HF ⇌ H⁺ + F⁻. The films are neutral dielectrics containing only these ions, as ideally dilute Born spheres whose radii and short-range energies are film-independent.

With h, q, f the H⁺, HF₂⁻, F⁻ concentrations divided by a standard concentration, and lam = p/p° (p° standard pressure), a film's equilibrium constants Kc, Lc satisfy h·q = Kc·lam², h·f = Lc·lam. epa, epw are the relative permittivities of alcohol and water, lz = e²/(4πε₀kT) is the vacuum Bjerrum length, and r the harmonic mean of the H⁺ and HF₂⁻ radii. For negligible fluoride, the alcohol-to-water bifluoride ratio S obeys ln S = −(lz/epa − lz/epw)/(2r). xs is the bifluoride share q/(q+f) in water; Mo is q/f in alcohol divided by q/f in water.
-/

open Real

namespace BornSuppressionOfBifluorideInAlcohol

/-- The reduced free energy per volume for forming equal amounts q of H⁺ and HF₂⁻ from the HF vapour, 2q(ln q − 1) − q ln(Kc·lam²), has the derivative 2 ln q − ln(Kc·lam²) with respect to q. -/
theorem free_energy_derivative_in_bifluoride_concentration (q lam Kc : ℝ) (hq : 0 < q) (hlam : 0 < lam) (hKc : 0 < Kc) :
    deriv (fun q ↦ 2 * q * (log q - 1) - q * log (Kc * lam ^ 2)) q = 2 * log q - log (Kc * lam ^ 2) := by
  have hder : HasDerivAt (fun q ↦ 2 * q * (log q - 1) - q * log (Kc * lam ^ 2)) _ q :=
    (((hasDerivAt_id' _).const_mul 2).fun_mul (((hasDerivAt_id' _).log (by positivity)).sub_const 1)).fun_sub ((hasDerivAt_id' _).mul_const (log (Kc * lam ^ 2)))
  rw [hder.deriv]
  field_simp
  ring

/-- The logarithmic sensitivity ∂ln S/∂ln epa equals the Bjerrum length of the alcohol, lz/epa, divided by 2r. -/
theorem suppression_sensitivity_to_alcohol_permittivity (r epa epw lz : ℝ) (hr : 0 < r) (hepa : 0 < epa) (hepw : 0 < epw) (hlz : 0 < lz) :
    epa * deriv (fun epa ↦ (-(lz / epa - lz / epw)) / (2 * r)) epa = lz / epa / (2 * r) := by
  have hder : HasDerivAt (fun epa ↦ (-(lz / epa - lz / epw)) / (2 * r)) _ epa :=
    (((hasDerivAt_const _ lz).fun_div (hasDerivAt_id' _) (by positivity)).sub_const (lz / epw)).fun_neg.div_const (2 * r)
  rw [hder.deriv]
  field_simp
  ring

/-- The logarithmic sensitivity ∂ln S/∂ln epw equals minus the Bjerrum length of water, lz/epw, divided by 2r. -/
theorem suppression_sensitivity_to_water_permittivity (r epa epw lz : ℝ) (hr : 0 < r) (hepa : 0 < epa) (hepw : 0 < epw) (hlz : 0 < lz) :
    epw * deriv (fun epw ↦ (-(lz / epa - lz / epw)) / (2 * r)) epw = (-lz) / epw / (2 * r) := by
  have hder : HasDerivAt (fun epw ↦ (-(lz / epa - lz / epw)) / (2 * r)) _ epw :=
    (((hasDerivAt_const _ lz).fun_div (hasDerivAt_id' _) (by positivity)).const_sub (lz / epa)).fun_neg.div_const (2 * r)
  rw [hder.deriv]
  field_simp
  ring

/-- With fluoride included, the bifluoride concentration q = Kc·lam²/√(Kc·lam² + Lc·lam) has the order ∂ln q/∂ln lam = (3 − x)/2 in the HF pressure, where x = Kc·lam/(Kc·lam + Lc) is the bifluoride share of the anions in that film. -/
theorem bifluoride_order_in_hf_pressure (lam Kc Lc : ℝ) (hlam : 0 < lam) (hKc : 0 < Kc) (hLc : 0 < Lc) :
    lam * deriv (fun lam ↦ log (Kc * lam ^ 2 / √(Kc * lam ^ 2 + Lc * lam))) lam = (3 - Kc * lam / (Kc * lam + Lc)) / 2 := by
  have hder : HasDerivAt (fun lam ↦ log (Kc * lam ^ 2 / √(Kc * lam ^ 2 + Lc * lam))) _ lam :=
    ((((hasDerivAt_id' _).fun_pow 2).const_mul Kc).fun_div (((((hasDerivAt_id' _).fun_pow 2).const_mul Kc).fun_add ((hasDerivAt_id' _).const_mul Lc)).sqrt (by positivity)) (by positivity)).log (by positivity)
  rw [hder.deriv]
  field_simp
  rw [Real.sq_sqrt (by positivity)]
  ring

/-- With R = Mo·xs/(1 − xs) the bifluoride-to-fluoride ratio in the alcohol, the bifluoride share there, R/(1 + R), equals Mo·xs/(1 + (Mo − 1)·xs), provided the denominators are nonzero. -/
theorem alcohol_bifluoride_share_from_water_share (Mo xs : ℝ) (hMo : 0 < Mo) (hxs : 0 < xs) (hne : 1 + Mo * xs / (1 - xs) ≠ 0)
    (hne1 : 1 - xs ≠ 0) (hne2 : 1 + (Mo - 1) * xs ≠ 0) :
    Mo * xs / (1 - xs) / (1 + Mo * xs / (1 - xs)) = Mo * xs / (1 + (Mo - 1) * xs) := by
  field_simp
  ring

/-- The denominator 1 + (Mo − 1)·xs of the bifluoride share in the alcohol equals Mo times the bifluoride share in water plus the fluoride share in water, 1 − xs. -/
theorem share_denominator_eq_scaled_bifluoride_plus_fluoride_share (Mo xs : ℝ) (hMo : 0 < Mo) (hxs : 0 < xs) :
    1 + (Mo - 1) * xs = Mo * xs + (1 - xs) := by
  ring

/-- The denominator 1 + (Mo − 1)·xs of the bifluoride share in the alcohol equals Mo minus the product of Mo − 1 and the fluoride share in water, 1 − xs. -/
theorem share_denominator_eq_ratio_minus_scaled_fluoride_share (Mo xs : ℝ) (hMo : 0 < Mo) (hxs : 0 < xs) :
    1 + (Mo - 1) * xs = Mo - (Mo - 1) * (1 - xs) := by
  ring

end BornSuppressionOfBifluorideInAlcohol
